import Mathlib

/-!
# Sensitivity of a film's thickness-profile parameter to the wafer distortion coefficients

A stressed film distorts a wafer in its plane. The wafer is a linear elastic, isotropic disc of radius A in plane stress, held flat without friction and free at its edge. The film's own stiffness is neglected. The film has uniform stress and a thickness assumed proportional to 1 − βx⁴, where x = r/A and r is the distance from the centre. The outward displacement is then u = px + qx⁵.

In the theorems, p is the coefficient of x and q is the coefficient of x⁵, both lengths, and v is the wafer's Poisson ratio. Solving for the profile parameter gives

β = −6q/((1 + v)p − (1 − v)q).

The partial derivatives of β with respect to p and q carry errors in these coefficients into β to first order. Both theorems assume that p, q and v are positive and the denominator is nonzero.
-/

open Real

namespace SensitivityOfAFilmSThickness

/-- For positive p, q and v with (1 + v)p − (1 − v)q ≠ 0, the derivative of the profile parameter β with respect to the linear displacement coefficient p, at fixed q and v, is 6(1 + v)q/((1 + v)p − (1 − v)q)². -/
theorem profile_parameter_deriv_wrt_linear_coefficient (p q v : ℝ) (hp : 0 < p) (hq : 0 < q) (hv : 0 < v) (hne : (1 + v) * p - (1 - v) * q ≠ 0)
    (hne1 : ((1 + v) * p - (1 - v) * q) ^ 2 ≠ 0) :
    deriv (fun p ↦ (-6) * q / ((1 + v) * p - (1 - v) * q)) p = 6 * (1 + v) * q / ((1 + v) * p - (1 - v) * q) ^ 2 := by
  have hder : HasDerivAt (fun p ↦ (-6) * q / ((1 + v) * p - (1 - v) * q)) _ p :=
    (hasDerivAt_const _ ((-6) * q)).fun_div (((hasDerivAt_id' _).const_mul (1 + v)).sub_const ((1 - v) * q)) hne
  rw [hder.deriv]
  ring

/-- For positive p, q and v with (1 + v)p − (1 − v)q ≠ 0, the derivative of the profile parameter β with respect to the fifth-power displacement coefficient q, at fixed p and v, is −6(1 + v)p/((1 + v)p − (1 − v)q)². -/
theorem profile_parameter_deriv_wrt_quintic_coefficient (p q v : ℝ) (hp : 0 < p) (hq : 0 < q) (hv : 0 < v) (hne : (1 + v) * p - (1 - v) * q ≠ 0)
    (hne1 : ((1 + v) * p - (1 - v) * q) ^ 2 ≠ 0) :
    deriv (fun q ↦ (-6) * q / ((1 + v) * p - (1 - v) * q)) q = (-6) * (1 + v) * p / ((1 + v) * p - (1 - v) * q) ^ 2 := by
  have hder : HasDerivAt (fun q ↦ (-6) * q / ((1 + v) * p - (1 - v) * q)) _ q :=
    ((hasDerivAt_id' _).const_mul (-6)).fun_div (((hasDerivAt_id' _).const_mul (1 - v)).const_sub ((1 + v) * p)) hne
  rw [hder.deriv]
  ring

end SensitivityOfAFilmSThickness
